import Mathlib

/-!
# Quantum-defect levels and the 5s/4s pseudo-orbital ratio: two derivatives

One valence electron moves outside a nucleus and a frozen closed-shell core of net charge q > 0, in Hartree atomic units. Its levels, measured from the ionisation limit, are E = −q²/(2v²), where v = n − μ is the effective quantum number, n the principal quantum number and μ a quantum defect taken independent of n.

For a potassium-like atom, let ν be the value of v for 4s. The s-channel pseudopotential −q/r + ν(ν − 1)/(2r²), with r the distance from the nucleus, has radial eigenfunctions u₄ and u₅ at the 4s and 5s energies. Their ratio is u₅/u₄ = b(1 − x)eˣ, where b is a positive constant and x = qr/[ν(ν + 1)] is the scaled radius. This ratio fixes the radius of a thin-shell potential fitted to represent Breit and QED shifts of the two levels.
-/

open Real

namespace QuantumDefectLevelsAndTheS

/-- For positive net charge q and positive effective quantum number v, the derivative of the level energy −q²/(2v²) with respect to v is q²/v³. -/
theorem level_energy_deriv_wrt_effective_quantum_number (q v : ℝ) (hq : 0 < q) (hv : 0 < v) :
    deriv (fun v ↦ (-q ^ 2) / (2 * v ^ 2)) v = q ^ 2 / v ^ 3 := by
  have hder : HasDerivAt (fun v ↦ (-q ^ 2) / (2 * v ^ 2)) _ v :=
    (hasDerivAt_const _ (-q ^ 2)).fun_div (((hasDerivAt_id' _).fun_pow 2).const_mul 2) (by positivity)
  rw [hder.deriv]
  field_simp
  ring

/-- At scaled radius x > 0, the function (1 − x)eˣ, which is the pseudo-orbital ratio u₅/u₄ divided by b, has derivative −x eˣ with respect to x. -/
theorem pseudo_orbital_ratio_deriv_wrt_scaled_radius (x : ℝ) (hx : 0 < x) :
    deriv (fun x ↦ (1 - x) * exp x) x = (-x) * exp x := by
  have hder : HasDerivAt (fun x ↦ (1 - x) * exp x) _ x :=
    ((hasDerivAt_id' _).const_sub 1).fun_mul (hasDerivAt_id' _).exp
  rw [hder.deriv]
  ring

end QuantumDefectLevelsAndTheS
